import Mathlib

/-!
# HD⁺ in a static electric field: structural dipole and electronic Stark term

The ion HD⁺ is modelled with fixed nuclei and an electron bound to their midpoint by an isotropic harmonic force. Because the ion is charged, its dipole depends on the origin, which is taken at the centre of mass.

In the first theorem there is no field. The proton and deuteron have coordinates xp and xd along the bond axis, and the electron is at its mean position (xp + xd)/2. The masses of proton, deuteron and electron are m1, m2 and m3. The dipole is expressed in units of the elementary charge.

In the second theorem, ff is the strength of a static uniform electric field and z is the electron's displacement from the midpoint along the field. The electron has charge −q, mass m and oscillator angular frequency w.

All variables, including the coordinates, are assumed positive.
-/

open Real

namespace HdInAStaticElectricField

/-- With the electron at the midpoint of the nuclei, the dipole of HD⁺ about its centre of mass, in units of the elementary charge, is −(m2 − m1)(xd − xp)/(2M), where M = m1 + m2 + m3 is the total mass. -/
theorem structural_dipole_about_centre_of_mass (xp xd m1 m2 m3 : ℝ) (hxp : 0 < xp) (hxd : 0 < xd) (hm1 : 0 < m1) (hm2 : 0 < m2)
    (hm3 : 0 < m3) :
    xp + xd - (xp + xd) / 2 - (m1 * xp + m2 * xd + m3 * (xp + xd) / 2) / (m1 + m2 + m3) = (-(m2 - m1)) * (xd - xp) / (2 * (m1 + m2 + m3)) := by
  field_simp
  ring

/-- The electron's harmonic potential energy plus its energy q·ff·z in the field equals a harmonic potential of the same frequency, centred at z = −q·ff/(m·w²) and lowered by q²·ff²/(2·m·w²). -/
theorem electron_potential_in_field_is_shifted_oscillator (ff z q m w : ℝ) (hff : 0 < ff) (hz : 0 < z) (hq : 0 < q) (hm : 0 < m) (hw : 0 < w) :
    m * w ^ 2 * z ^ 2 / 2 + q * ff * z = m * w ^ 2 * (z + q * ff / (m * w ^ 2)) ^ 2 / 2 - q ^ 2 * ff ^ 2 / (2 * m * w ^ 2) := by
  field_simp
  ring

end HdInAStaticElectricField
